import Mathlib

/-!
# Short-circuit power of an inverter near its cutoff

An unloaded inverter with n- and p-channel transistors is driven by linear input edges. A transistor with gain factor b and overdrive w obeys the square law: no current for w ≤ 0, saturation current b·w²/2 otherwise. The gain factors are bn and bp. The overdrives add up to Ds, the supply voltage minus both threshold magnitudes. For Ds > 0 both transistors conduct in an input window of width Ds, and the short-circuit current is the smaller of their saturation currents.

For equal transistors with threshold magnitude Vth and supply voltage Vs > 2·Vth, the short-circuit power is proportional to (Vs − 2·Vth)³; this is taken as given. The variable x is a supply increase divided by the original window width. At fixed thresholds this increase multiplies the power by (1 + x)³.
-/

open Real

namespace ShortCircuitPowerOfAnInverter

/-- When the n-channel overdrive is Ds·√bp/(√bn + √bp) and the p-channel overdrive is the remainder of Ds, gain factor times squared overdrive is the same for both transistors, so their saturation currents are equal. -/
theorem saturation_currents_equal_at_crossing (Ds bn bp : ℝ) (hDs : 0 < Ds) (hbn : 0 < bn) (hbp : 0 < bp) :
    bn * (Ds * √bp / (√bn + √bp)) ^ 2 = bp * (Ds - Ds * √bp / (√bn + √bp)) ^ 2 := by
  grind

/-- At the overdrive Ds·√bp/(√bn + √bp), the n-channel saturation current equals Ds²/8 times the effective gain factor 4·bn·bp/(√bn + √bp)². -/
theorem current_at_crossing_from_effective_gain (Ds bn bp : ℝ) (hDs : 0 < Ds) (hbn : 0 < bn) (hbp : 0 < bp) :
    bn / 2 * (Ds * √bp / (√bn + √bp)) ^ 2 = 4 * bn * bp / (√bn + √bp) ^ 2 * Ds ^ 2 / 8 := by
  field_simp
  rw [Real.sq_sqrt (by positivity)]
  ring

/-- At fixed threshold, the logarithmic derivative of the power's factor (Vs − 2·Vth)³ with respect to ln Vs is 3·Vs/(Vs − 2·Vth). -/
theorem log_sensitivity_to_supply (Vs Vth : ℝ) (hVs : 0 < Vs) (hVth : 0 < Vth) (hne : (Vs - 2 * Vth) ^ 3 ≠ 0)
    (hne1 : Vs - 2 * Vth ≠ 0) :
    Vs * deriv (fun Vs ↦ (Vs - 2 * Vth) ^ 3) Vs / (Vs - 2 * Vth) ^ 3 = 3 * Vs / (Vs - 2 * Vth) := by
  have hder : HasDerivAt (fun Vs ↦ (Vs - 2 * Vth) ^ 3) _ Vs :=
    ((hasDerivAt_id' _).sub_const (2 * Vth)).fun_pow 3
  rw [hder.deriv]
  field_simp
  ring

/-- For x > 0, the terms that the linear estimate 1 + 3x omits from the power ratio (1 + x)³, divided by the retained change 3x, equal x + x²/3. -/
theorem omitted_terms_relative_to_linear_change (x : ℝ) (hx : 0 < x) :
    ((1 + x) ^ 3 - 1 - 3 * x) / (3 * x) = x + x ^ 2 / 3 := by
  field_simp
  ring

/-- At fixed supply, with both thresholds shifted together, the logarithmic derivative of the power's factor (Vs − 2·Vth)³ with respect to ln Vth is −6·Vth/(Vs − 2·Vth). -/
theorem log_sensitivity_to_common_threshold (Vs Vth : ℝ) (hVs : 0 < Vs) (hVth : 0 < Vth) (hne : (Vs - 2 * Vth) ^ 3 ≠ 0)
    (hne1 : Vs - 2 * Vth ≠ 0) :
    Vth * deriv (fun Vth ↦ (Vs - 2 * Vth) ^ 3) Vth / (Vs - 2 * Vth) ^ 3 = (-6) * Vth / (Vs - 2 * Vth) := by
  have hder : HasDerivAt (fun Vth ↦ (Vs - 2 * Vth) ^ 3) _ Vth :=
    (((hasDerivAt_id' _).const_mul 2).const_sub Vs).fun_pow 3
  rw [hder.deriv]
  grind

end ShortCircuitPowerOfAnInverter
